import Mathlib

/-!
# Quarter-power coarsening of a striped pattern

A two-dimensional striped pattern coarsens after a quench. It is assumed to be statistically self-similar, with bending carrying its excess energy and stripe motion its dissipation. The length w is the distance at which the orientational correlation function of the stripes has fallen to 1/e. Kb is the bending stiffness and zf the friction coefficient. The mean square stripe curvature is al/w², and the mean square normal velocity of the stripes is m2·(dw/dt)². The excess energy per area is then Kb·al/(2w²), and the energy loss per area and time is zf·m2·(dw/dt)². For dw/dt ≠ 0, their balance gives dw/dt as minus the derivative of the energy with respect to w, divided by zf·m2. The integrated law is w⁴ = as0 + gs·ts, where ts is the time since the quench, as0 the fourth power of the initial length, and gs = 4·(al/m2)·Kb/zf.
-/

open Real

namespace QuarterPowerCoarseningOfAStriped

/-- The growth rate of the correlation length given by the energy balance is (al/m2)·Kb/(zf·w³), so it is inversely proportional to the cube of that length. -/
theorem coarsening_rate_from_energy_balance (Kb zf al m2 w : ℝ) (hKb : 0 < Kb) (hzf : 0 < zf) (hal : 0 < al) (hm2 : 0 < m2)
    (hw : 0 < w) :
    (-deriv (fun w ↦ Kb * al / (2 * w ^ 2)) w) / (zf * m2) = al / m2 * Kb / (zf * w ^ 3) := by
  have hder : HasDerivAt (fun w ↦ Kb * al / (2 * w ^ 2)) _ w :=
    (hasDerivAt_const _ (Kb * al)).fun_div (((hasDerivAt_id' _).fun_pow 2).const_mul 2) (by positivity)
  rw [hder.deriv]
  field_simp
  ring

/-- For the law w⁴ = as0 + gs·ts, the slope of ln w against ln ts is one quarter of the fraction gs·ts/(as0 + gs·ts). -/
theorem log_log_slope_of_coarsening_law (as0 gs ts : ℝ) (has0 : 0 < as0) (hgs : 0 < gs) (hts : 0 < ts) :
    ts * deriv (fun ts ↦ log (as0 + gs * ts) / 4) ts = gs * ts / (4 * (as0 + gs * ts)) := by
  have hder : HasDerivAt (fun ts ↦ log (as0 + gs * ts) / 4) _ ts :=
    ((((hasDerivAt_id' _).const_mul gs).const_add as0).log (by positivity)).div_const 4
  rw [hder.deriv]
  field_simp

end QuarterPowerCoarseningOfAStriped
